import Mathlib

/-!
# Error coefficients of a five-factor splitting of the propagator, and the Suzuki–Chin action for a uniform force

A particle of mass ms has Hamiltonian H = T + V (kinetic plus potential energy). For a time step tt and λ = −i·tt/ħ, exp(λH) is approximated by S = exp(aa·λV) exp(λT/2) exp(bb·λV) exp(λT/2) exp(aa·λV), with aa > 0 and bb = 1 − 2aa. Then ln S = λH + λ³(cA·[T,[T,V]] + cB·[V,[T,V]]) + O(λ⁵); the operator expansions are taken as given.

The fourth-order Suzuki–Chin factorisation takes aa = 1/6 and replaces the middle V by V − tt²|∇V|²/(48·ms). For a uniform force fo in one dimension (V = −fo·x), Wd is its discrete action for one step from position xp to position x, through position y at half the step. Wc is the action in the phase exp(i·Wc/ħ) of the exact propagator from xp to x.
-/

open Real

namespace ErrorCoefficientsOfAFiveFactor

/-- The contributions to the coefficient of [T,[T,V]], aa/6 from the outer factors and −bb/24 from the inner three, add up to cA = (6aa − 1)/24. -/
theorem ttv_coefficient_from_nested_products (aa bb cA : ℝ) (haa : 0 < aa) (ebb : bb = 1 - 2 * aa) (ecA : cA = (6 * aa - 1) / 24) :
    aa / 6 - bb / 24 = cA := by
  subst ecA ebb
  ring

/-- The contributions to the coefficient of [V,[T,V]], aa²/6 + aa·bb/6 from the outer factors and −bb²/12 from the inner three, add up to cB = −(6aa² − 6aa + 1)/12. -/
theorem vtv_coefficient_from_nested_products (aa bb cB : ℝ) (haa : 0 < aa) (ebb : bb = 1 - 2 * aa)
    (ecB : cB = (-(6 * aa ^ 2 - 6 * aa + 1)) / 12) :
    aa ^ 2 / 6 + aa * bb / 6 - bb ^ 2 / 12 = cB := by
  subst ecB ebb
  ring

/-- For potential weights aa, bb, aa at fractions 0, 1/2, 1 of the step, half the difference between their second moment aa + bb/4 and the value 1/3 of the exact evolution equals cA = (6aa − 1)/24. -/
theorem ttv_coefficient_from_second_moment (aa bb cA : ℝ) (haa : 0 < aa) (ebb : bb = 1 - 2 * aa) (ecA : cA = (6 * aa - 1) / 24) :
    (aa + bb / 4 - 1 / 3) / 2 = cA := by
  subst ecA ebb
  ring

/-- For potential weights aa, bb, aa at fractions 0, 1/2, 1 of the step, take the sum aa·bb + aa² over pairs of the product of weights times their separation. Half the difference between this sum and the value 1/6 of the exact evolution equals cB = −(6aa² − 6aa + 1)/12. -/
theorem vtv_coefficient_from_pair_sum (aa bb cB : ℝ) (haa : 0 < aa) (ebb : bb = 1 - 2 * aa)
    (ecB : cB = (-(6 * aa ^ 2 - 6 * aa + 1)) / 12) :
    (aa * bb + aa ^ 2 - 1 / 6) / 2 = cB := by
  subst ecB ebb
  ring

/-- For a uniform force, the one-step Suzuki–Chin action Wd equals the exact action Wc plus 2·ms/tt times the square of the displacement of the intermediate position y from (x + xp)/2 − tt²·fo/(6·ms). The three positions, the time step, the mass and the force are assumed positive. -/
theorem uniform_force_discrete_action_eq_exact_action_add_square (x xp y tt ms fo Wc Wd : ℝ) (hx : 0 < x) (hxp : 0 < xp) (hy : 0 < y) (htt : 0 < tt)
    (hms : 0 < ms) (hfo : 0 < fo)
    (eWc : Wc = ms * (x - xp) ^ 2 / (2 * tt) + fo * tt * (x + xp) / 2 - fo ^ 2 * tt ^ 3 / (24 * ms))
    (eWd : Wd = ms * ((x - y) ^ 2 + (y - xp) ^ 2) / tt + tt * fo * (x + 4 * y + xp) / 6 + tt ^ 3 * fo ^ 2 / (72 * ms)) :
    Wd = Wc + 2 * ms * (y - (x + xp) / 2 + tt ^ 2 * fo / (6 * ms)) ^ 2 / tt := by
  subst eWd eWc
  field_simp
  ring

end ErrorCoefficientsOfAFiveFactor
